import Mathlib

/-!
# Where the surrounding permittivity goes in the potential of a charge in a thin sheet

A point charge Q lies in a polarisable sheet of zero thickness between two half-spaces of relative permittivity kap. An in-plane field E induces the dipole moment per area 2ε₀·rh·E, which defines the length rh. At in-plane wavenumber q, the Fourier-transformed potential φ obeys the jump condition ε₀(2·kap·q + 2·rh·q²)φ = Q. A wrong attempt replaces ε₀ by kap·ε₀ in the vacuum solution, giving Q/[2ε₀·kap·q(1 + rh·q)]. In real space both potentials are proportional to F(x) = ∫₀^∞ exp(−s) ds/√(x² + s²), where x is the in-plane distance divided by rh/kap (correct) or rh (wrong).

A singlet trion's trial function symmetrises two orbitals, exp(−r/a) and exp(−r/b), of radii a and b, with normalised overlap S = 4ab/(a + b)². Its kinetic energy is (ħ²/m)[1/a² + 1/b² + 2S²/(ab)]/(1 + S²), with m the common electron and hole mass. All theorem variables are positive.
-/

open Real

namespace WhereTheSurroundingPermittivityGoesIn

/-- The factor q/(1 + q·rh), which occurs in the normal field of the wrong potential just above the sheet, equals [1 − 1/(1 + q·rh)]/rh. -/
theorem normal_field_factor_decomposition (q rh : ℝ) (hq : 0 < q) (hrh : 0 < rh) :
    q / (1 + q * rh) = (1 - 1 / (1 + q * rh)) / rh := by
  field_simp
  ring

/-- The derivative of √(x² + s²) − s with respect to x is x/√(x² + s²), the factor that multiplies exp(−s) in the integral for x·F(x). -/
theorem antiderivative_of_radially_weighted_kernel (x s : ℝ) (hx : 0 < x) (hs : 0 < s) :
    deriv (fun x ↦ √(x ^ 2 + s ^ 2) - s) x = x / √(x ^ 2 + s ^ 2) := by
  have hder : HasDerivAt (fun x ↦ √(x ^ 2 + s ^ 2) - s) _ x :=
    ((((hasDerivAt_id' _).fun_pow 2).add_const (s ^ 2)).sqrt (by positivity)).sub_const s
  rw [hder.deriv]
  ring

/-- The wrong screening factor 1/[kap·(1 + rh·q)] equals 1/(kap + kap·rh·q), the correct factor for a different sheet with the length kap·rh in place of rh. -/
theorem wrong_screening_factor_has_sheet_length_times_kappa (q kap rh : ℝ) (hq : 0 < q) (hkap : 0 < kap) (hrh : 0 < rh) :
    1 / (kap * (1 + rh * q)) = 1 / (kap + kap * rh * q) := by
  ring

/-- For φ = Q/[2ε₀q(kap + rh·q)], the left side of the jump condition divided by Q equals 1. -/
theorem correct_potential_satisfies_jump_condition (q kap rh : ℝ) (hq : 0 < q) (hkap : 0 < kap) (hrh : 0 < rh) :
    (2 * kap * q + 2 * rh * q ^ 2) / (2 * q * (kap + rh * q)) = 1 := by
  field_simp

/-- The correct screening factor 1/(kap + rh·q) equals 1/kap times 1/(1 + q·rh/kap), in which the screening length is rh/kap. -/
theorem factoring_out_kappa_rescales_screening_length (q kap rh : ℝ) (hq : 0 < q) (hkap : 0 < kap) (hrh : 0 < rh) :
    1 / (kap + rh * q) = 1 / kap / (1 + q * rh / kap) := by
  field_simp

/-- When both orbitals have the radius a, the expression for the trion's kinetic energy, divided by ħ²/m, reduces to 2/a². -/
theorem trion_kinetic_energy_at_equal_radii (a : ℝ) (ha : 0 < a) :
    (1 / a ^ 2 + 1 / a ^ 2 + 2 * (4 * a * a / (a + a) ^ 2) ^ 2 / (a * a)) / (1 + (4 * a * a / (a + a) ^ 2) ^ 2) = 2 / a ^ 2 := by
  field_simp
  ring

end WhereTheSurroundingPermittivityGoesIn
